import Mathlib

/-!
# Gelation of ideal T8 silsesquioxane cages: identities for the sol fraction

Each T8 cage H₈Si₈O₁₂ has eight SiH sites, which an electron beam joins in pairs. Free sites are equally reactive, pairing is random, finite clusters have no loops, and there are infinitely many cages. The conversion p is the fraction of joined sites, and cone = (1 − p)⁸ is the fraction of unjoined cages.

In the walk outward from a cage, z is the probability that a site is free or leads to a finite branch. It obeys 1 − z = p(1 − z⁷), and the sol fraction is z⁸. Q denotes 1 + z + … + z⁶.

In the kinetic description, x is the generating-function variable that counts a finite cluster's free sites. Here z is the starting value, at p = 0, of the characteristic curve x = (z − p·z⁷)/(1 − p).
-/

open Real

namespace GelationOfIdealTSilsesquioxaneCages

/-- The factor 1 − z⁷ in the condition 1 − z = p(1 − z⁷) equals (1 − z)·Q, where Q = 1 + z + … + z⁶. -/
theorem one_sub_seventh_power_factorization (z Q : ℝ) (hz : 0 < z) (eQ : Q = 1 + z + z ^ 2 + z ^ 3 + z ^ 4 + z ^ 5 + z ^ 6) :
    (1 - z) * Q = 1 - z ^ 7 := by
  subst eQ
  ring

/-- At fixed conversion p ≠ 1, the derivative of x = (z − p·z⁷)/(1 − p) with respect to the starting value z is (1 − 7p·z⁶)/(1 − p). -/
theorem characteristic_deriv_wrt_starting_value (p z : ℝ) (hp : 0 < p) (hz : 0 < z) (hne : 1 - p ≠ 0) :
    deriv (fun z ↦ (z - p * z ^ 7) / (1 - p)) z = (1 - 7 * p * z ^ 6) / (1 - p) := by
  have hder : HasDerivAt (fun z ↦ (z - p * z ^ 7) / (1 - p)) _ z :=
    ((hasDerivAt_id' _).fun_sub (((hasDerivAt_id' _).fun_pow 7).const_mul p)).div_const (1 - p)
  rw [hder.deriv]
  ring

/-- At fixed starting value z and for p ≠ 1, the derivative of x = (z − p·z⁷)/(1 − p) with respect to the conversion p is (z − z⁷)/(1 − p)². -/
theorem characteristic_deriv_wrt_conversion (p z : ℝ) (hp : 0 < p) (hz : 0 < z) (hne : 1 - p ≠ 0) (hne1 : (1 - p) ^ 2 ≠ 0) :
    deriv (fun p ↦ (z - p * z ^ 7) / (1 - p)) p = (z - z ^ 7) / (1 - p) ^ 2 := by
  have hder : HasDerivAt (fun p ↦ (z - p * z ^ 7) / (1 - p)) _ p :=
    (((hasDerivAt_id' _).mul_const (z ^ 7)).const_sub z).fun_div ((hasDerivAt_id' _).const_sub 1) hne
  rw [hder.deriv]
  ring

/-- For p ≠ 1, the derivative of the fraction of unjoined cages, cone = (1 − p)⁸, with respect to the conversion p is −8·cone/(1 − p). -/
theorem unjoined_cage_fraction_deriv_wrt_conversion (p cone : ℝ) (hp : 0 < p) (hne : 1 - p ≠ 0) (econe : cone = (1 - p) ^ 8) :
    deriv (fun p ↦ (1 - p) ^ 8) p = (-8) * cone / (1 - p) := by
  subst econe
  have hder : HasDerivAt (fun p ↦ (1 - p) ^ 8) _ p :=
    ((hasDerivAt_id' _).const_sub 1).fun_pow 8
  rw [hder.deriv]
  field_simp
  ring

end GelationOfIdealTSilsesquioxaneCages
